import Mathlib

/-!
# Solute trapping in stepwise crystal growth

A crystal grows from a melt by equally spaced steps; both phases are ideal solutions. Each layer, of height aa, forms at time t = 0 with the interface liquid's constant solute fraction xl, swaps atoms with it under detailed balance, and is buried at t = aa/vs, vs being the growth velocity. The layer's solute fraction is xt. G is the rate coefficient for solute escape, kap·G that for entry; bs = 1 − (1 − kap)·xl. The diffusive velocity is vd = G·aa, and ys = vd/vs is G times the exposure time. At equilibrium the liquid has solute fraction xle and the crystal kes·xle; kapeq is kap expressed through these. The partition coefficient, buried solute fraction over xl, is kfull at finite concentration and klaw in the dilute limit, where the equilibrium partition coefficient kes replaces kap and rt denotes xt/xl.
-/

open Real

namespace SoluteTrappingInStepwiseCrystalGrowth

/-- With the ratio of entry to escape coefficients kapeq = kes·(1 − xle)/(1 − kes·xle), the escape and entry rates, each divided by G, are equal for a layer of solute fraction kes·xle in contact with liquid of solute fraction xle. -/
theorem escape_balances_entry_at_equilibrium (xle kes kapeq : ℝ) (hxle : 0 < xle) (hkes : 0 < kes) (hne : 1 - kes * xle ≠ 0)
    (ekapeq : kapeq = kes * (1 - xle) / (1 - kes * xle)) :
    kes * xle * (1 - xle) = kapeq * xle * (1 - kes * xle) := by
  subst ekapeq
  field_simp

/-- The layer composition xt = xl·(kap/bs + (1 − kap/bs)·exp(−bs·G·t)) satisfies the exchange rate equation: its time derivative is the entry rate kap·G·xl·(1 − xt) minus the escape rate G·xt·(1 − xl). -/
theorem layer_composition_satisfies_rate_equation (t G kap xl bs xt : ℝ) (ht : 0 < t) (hG : 0 < G) (hkap : 0 < kap) (hxl : 0 < xl)
    (hne : bs ≠ 0) (hne1 : 1 - (1 - kap) * xl ≠ 0) (ebs : bs = 1 - (1 - kap) * xl)
    (ext : xt = xl * (kap / bs + (1 - kap / bs) * exp ((-bs) * G * t))) :
    deriv (fun t ↦ xl * (kap / (1 - (1 - kap) * xl) + (1 - kap / (1 - (1 - kap) * xl)) * exp ((-(1 - (1 - kap) * xl)) * G * t))) t = (-G) * xt * (1 - xl) + kap * G * xl * (1 - xt) := by
  subst ext ebs
  have hder : HasDerivAt (fun t ↦ xl * (kap / (1 - (1 - kap) * xl) + (1 - kap / (1 - (1 - kap) * xl)) * exp ((-(1 - (1 - kap) * xl)) * G * t))) _ t :=
    ((((hasDerivAt_id' _).const_mul ((-(1 - (1 - kap) * xl)) * G)).exp.const_mul (1 - kap / (1 - (1 - kap) * xl))).const_add (kap / (1 - (1 - kap) * xl))).const_mul xl
  rw [hder.deriv]
  grind

/-- At t = 0 the expression for the layer's solute fraction equals the liquid's solute fraction xl. -/
theorem layer_starts_at_liquid_composition (G kap xl : ℝ) (hG : 0 < G) (hkap : 0 < kap) (hxl : 0 < xl)
    (hne : 1 - (1 - kap) * xl ≠ 0) :
    xl * (kap / (1 - (1 - kap) * xl) + (1 - kap / (1 - (1 - kap) * xl)) * exp ((-(1 - (1 - kap) * xl)) * G * 0)) = xl := by
  norm_num

/-- At the burial time t = ys/G, the expression for the layer's solute fraction, divided by xl, equals kfull = kap/bs + (1 − kap/bs)·exp(−bs·ys). -/
theorem partition_coefficient_at_burial (G ys kap xl bs kfull : ℝ) (hG : 0 < G) (hys : 0 < ys) (hkap : 0 < kap) (hxl : 0 < xl)
    (hne : bs ≠ 0) (hne1 : 1 - (1 - kap) * xl ≠ 0) (ebs : bs = 1 - (1 - kap) * xl)
    (ekfull : kfull = kap / bs + (1 - kap / bs) * exp ((-bs) * ys)) :
    xl * (kap / (1 - (1 - kap) * xl) + (1 - kap / (1 - (1 - kap) * xl)) * exp ((-(1 - (1 - kap) * xl)) * G * (ys / G))) / xl = kfull := by
  subst ekfull ebs
  field_simp

/-- At xl = 0 the finite-concentration partition coefficient reduces to kap + (1 − kap)·exp(−ys). -/
theorem partition_coefficient_at_zero_concentration (ys kap : ℝ) (hys : 0 < ys) (hkap : 0 < kap) (hne : 1 - (1 - kap) * 0 ≠ 0) :
    kap / (1 - (1 - kap) * 0) + (1 - kap / (1 - (1 - kap) * 0)) * exp ((-(1 - (1 - kap) * 0)) * ys) = kap + (1 - kap) * exp (-ys) := by
  ring

/-- At fixed kap and ys, the derivative of the finite-concentration partition coefficient with respect to xl at xl = 0 is (1 − kap)·(kap·(1 − exp(−ys)) + (1 − kap)·ys·exp(−ys)). -/
theorem partition_coefficient_concentration_derivative_at_zero (ys kap : ℝ) (hys : 0 < ys) (hkap : 0 < kap) (hne : 1 - (1 - kap) * 0 ≠ 0) :
    deriv (fun xl ↦ kap / (1 - (1 - kap) * xl) + (1 - kap / (1 - (1 - kap) * xl)) * exp ((-(1 - (1 - kap) * xl)) * ys)) 0 = (1 - kap) * (kap * (1 - exp (-ys)) + (1 - kap) * ys * exp (-ys)) := by
  have hder : HasDerivAt (fun xl ↦ kap / (1 - (1 - kap) * xl) + (1 - kap / (1 - (1 - kap) * xl)) * exp ((-(1 - (1 - kap) * xl)) * ys)) _ 0 :=
    ((hasDerivAt_const _ kap).fun_div (((hasDerivAt_id' _).const_mul (1 - kap)).const_sub 1) (by positivity)).fun_add ((((hasDerivAt_const _ kap).fun_div (((hasDerivAt_id' _).const_mul (1 - kap)).const_sub 1) (by positivity)).const_sub 1).fun_mul ((((hasDerivAt_id' _).const_mul (1 - kap)).const_sub 1).fun_neg.mul_const ys).exp)
  rw [hder.deriv]
  ring

/-- The dilute layer-to-liquid composition ratio rt = kes + (1 − kes)·exp(−G·t) satisfies the relaxation equation d(rt)/dt = −G·(rt − kes). -/
theorem dilute_ratio_satisfies_relaxation_equation (t G kes rt : ℝ) (ht : 0 < t) (hG : 0 < G) (hkes : 0 < kes)
    (ert : rt = kes + (1 - kes) * exp ((-G) * t)) :
    deriv (fun t ↦ kes + (1 - kes) * exp ((-G) * t)) t = (-G) * (rt - kes) := by
  subst ert
  have hder : HasDerivAt (fun t ↦ kes + (1 - kes) * exp ((-G) * t)) _ t :=
    (((hasDerivAt_id' _).const_mul (-G)).exp.const_mul (1 - kes)).const_add kes
  rw [hder.deriv]
  ring

/-- With the escape coefficient G = vd/aa and the burial time t = aa/vs, the dilute composition ratio equals the trapping law klaw = kes + (1 − kes)·exp(−vd/vs). -/
theorem dilute_ratio_at_burial_gives_trapping_law (vd vs aa kes klaw : ℝ) (hvd : 0 < vd) (hvs : 0 < vs) (haa : 0 < aa) (hkes : 0 < kes)
    (eklaw : klaw = kes + (1 - kes) * exp ((-vd) / vs)) :
    kes + (1 - kes) * exp ((-(vd / aa)) * (aa / vs)) = klaw := by
  subst eklaw
  field_simp

/-- At fixed kes and vd, the derivative of the dilute partition coefficient with respect to the growth velocity vs is (1 − kes)·(vd/vs²)·exp(−vd/vs). -/
theorem trapping_law_velocity_derivative (vd vs kes : ℝ) (hvd : 0 < vd) (hvs : 0 < vs) (hkes : 0 < kes) :
    deriv (fun vs ↦ kes + (1 - kes) * exp ((-vd) / vs)) vs = (1 - kes) * vd / vs ^ 2 * exp ((-vd) / vs) := by
  have hder : HasDerivAt (fun vs ↦ kes + (1 - kes) * exp ((-vd) / vs)) _ vs :=
    (((hasDerivAt_const _ (-vd)).fun_div (hasDerivAt_id' _) (by positivity)).exp.const_mul (1 - kes)).const_add kes
  rw [hder.deriv]
  ring

end SoluteTrappingInStepwiseCrystalGrowth
